import Mathlib

/-!
# Crystal-field parameters and spin–orbit levels of Yb³⁺ in a YbCl₆ octahedron

Yb³⁺ (4f¹³, one hole) sits in a regular octahedron of chloride ligands. In the angular overlap model, each bond raises σ-type f orbitals by p = e_σ and π-type ones by q = e_π. The following formulas are taken as premises.

The orbital splittings are dl = Δ = ε(t₂ᵤ)−ε(a₂ᵤ) = 5e_π/2 and th = Θ = ε(t₁ᵤ)−ε(t₂ᵤ) = 2e_σ−e_π. In terms of the cubic crystal-field parameters B₄ and B₆ (Wybourne normalisation), Δ = (10/33)B₄−(140/143)B₆ and Θ = (8/33)B₄+(280/429)B₆.

With spin–orbit constant zz = ζ, the Γ₈ and Γ₇ levels lie above Γ₆ by
E₈, E₈′ = 7ζ/4+Θ/2 ∓ ½√(49ζ²/4−2Θζ+Θ²),
E₇, E₇′ = 7ζ/4+Θ+Δ/2 ∓ ½√(49ζ²/4−Δζ+Δ²),
where unprimed levels take the minus sign. To first order for Δ, Θ ≪ ζ, E₈ ≈ 9Θ/14 and E₇ ≈ Θ+4Δ/7. The variables p, q, dl, th and zz are assumed positive.
-/

open Real

namespace CrystalFieldParametersAndSpinOrbit

/-- Substituting B₄ = (3/4)(2Δ + 3Θ) and B₆ = (39/280)(5Θ − 4Δ) into (10/33)B₄ − (140/143)B₆ returns Δ, the splitting between t₂ᵤ and a₂ᵤ. -/
theorem crystal_field_parameters_reproduce_delta (th dl : ℝ) (hth : 0 < th) (hdl : 0 < dl) :
    10 / 33 * (3 * (2 * dl + 3 * th) / 4) - 140 / 143 * (39 * (5 * th - 4 * dl) / 280) = dl := by
  ring

/-- Substituting B₄ = (3/4)(2Δ + 3Θ) and B₆ = (39/280)(5Θ − 4Δ) into (8/33)B₄ + (280/429)B₆ returns Θ, the splitting between t₁ᵤ and t₂ᵤ. -/
theorem crystal_field_parameters_reproduce_theta (th dl : ℝ) (hth : 0 < th) (hdl : 0 < dl) :
    8 / 33 * (3 * (2 * dl + 3 * th) / 4) + 280 / 429 * (39 * (5 * th - 4 * dl) / 280) = th := by
  ring

/-- With Δ = 5e_π/2 and Θ = 2e_σ − e_π, the parameter B₄ = (3/4)(2Δ + 3Θ) equals (3/2)(3e_σ + e_π). -/
theorem b4_in_angular_overlap_parameters (p q : ℝ) (hp : 0 < p) (hq : 0 < q) :
    3 * (2 * (5 * q / 2) + 3 * (2 * p - q)) / 4 = 3 * (3 * p + q) / 2 := by
  ring

/-- With Δ = 5e_π/2 and Θ = 2e_σ − e_π, the parameter B₆ = (39/280)(5Θ − 4Δ) equals (39/56)(2e_σ − 3e_π). -/
theorem b6_in_angular_overlap_parameters (p q : ℝ) (hp : 0 < p) (hq : 0 < q) :
    39 * (5 * (2 * p - q) - 4 * (5 * q / 2)) / 280 = 39 * (2 * p - 3 * q) / 56 := by
  ring

/-- The product E₈E₈′ of the two Γ₈ energies, written as a difference of squares, equals 9ζΘ/4. -/
theorem product_of_gamma8_energies (zz th : ℝ) (hzz : 0 < zz) (hth : 0 < th) :
    (7 * zz / 4 + th / 2) ^ 2 - (49 * zz ^ 2 / 4 - 2 * th * zz + th ^ 2) / 4 = 9 * zz * th / 4 := by
  ring

/-- The product (E₇ − Θ)(E₇′ − Θ) for the two Γ₇ levels, written as a difference of squares, equals 2ζΔ. -/
theorem product_of_gamma7_energies_less_theta (zz dl : ℝ) (hzz : 0 < zz) (hdl : 0 < dl) :
    (7 * zz / 4 + dl / 2) ^ 2 - (49 * zz ^ 2 / 4 - dl * zz + dl ^ 2) / 4 = 2 * zz * dl := by
  ring

/-- With Θ = 2e_σ − e_π, the first-order energy 9Θ/14 of the lower Γ₈ level equals (9/7)e_σ − (9/14)e_π. -/
theorem first_order_gamma8_energy_in_angular_overlap_parameters (p q : ℝ) (hp : 0 < p) (hq : 0 < q) :
    9 * (2 * p - q) / 14 = 9 * p / 7 - 9 * q / 14 := by
  ring

/-- With Δ = 5e_π/2 and Θ = 2e_σ − e_π, the first-order energy Θ + 4Δ/7 of the lower Γ₇ level equals 2e_σ + (3/7)e_π. -/
theorem first_order_gamma7_energy_in_angular_overlap_parameters (p q : ℝ) (hp : 0 < p) (hq : 0 < q) :
    2 * p - q + 4 * (5 * q / 2) / 7 = 2 * p + 3 * q / 7 := by
  ring

end CrystalFieldParametersAndSpinOrbit
